import Mathlib

/-!
# Depth law for light with one- and two-photon absorption

A collimated light pulse enters a homogeneous semiconductor slab through the plane z = 0 and travels at constant group velocity, without dispersion, reflection or energy exchange between rays. At intensity I the light loses the power A·I + B·I² per volume, where A > 0 is the one-photon and B > 0 the two-photon absorption coefficient. Both are constant, and the carriers created absorb no light. Each time slice of each ray then obeys dI/dz = −A·I − B·I², where z is the depth. J > 0 is the intensity of that slice just behind the entrance face. The theorems check the depth law

I(z) = J·exp(−A·z) / (1 + (B·J/A)·(1 − exp(−A·z)))

against this equation and its entrance value. The hypothesis hne states that the denominator is nonzero at the depth considered.
-/

open Real

namespace DepthLawForLightWithOne

/-- At a depth z > 0, the intensity I given by the depth law satisfies dI/dz = −A·I − B·I². -/
theorem depth_law_satisfies_absorption_equation (z A B J : ℝ) (hz : 0 < z) (hA : 0 < A) (hB : 0 < B) (hJ : 0 < J)
    (hne : 1 + B * J / A * (1 - exp ((-A) * z)) ≠ 0) :
    deriv (fun z ↦ J * exp ((-A) * z) / (1 + B * J / A * (1 - exp ((-A) * z)))) z = (-A) * J * exp ((-A) * z) / (1 + B * J / A * (1 - exp ((-A) * z))) - B * (J * exp ((-A) * z) / (1 + B * J / A * (1 - exp ((-A) * z)))) ^ 2 := by
  have hder : HasDerivAt (fun z ↦ J * exp ((-A) * z) / (1 + B * J / A * (1 - exp ((-A) * z)))) _ z :=
    (((hasDerivAt_id' _).const_mul (-A)).exp.const_mul J).fun_div (((((hasDerivAt_id' _).const_mul (-A)).exp.const_sub 1).const_mul (B * J / A)).const_add 1) hne
  rw [hder.deriv]
  field_simp

/-- At the entrance face z = 0, the depth law gives the entrance intensity J. -/
theorem depth_law_at_entrance_eq_entrance_intensity (A B J : ℝ) (hA : 0 < A) (hB : 0 < B) (hJ : 0 < J)
    (hne : 1 + B * J / A * (1 - exp ((-A) * 0)) ≠ 0) :
    J * exp ((-A) * 0) / (1 + B * J / A * (1 - exp ((-A) * 0))) = J := by
  norm_num

end DepthLawForLightWithOne
